import Mathlib

/-!
# First-order splitting of dark states for four and five molecules in a cavity

N identical two-level molecules couple with equal strength g ≠ 0 to one cavity mode of photon energy E_c, in rotating-wave form, with clamped nuclei and no direct interaction between molecules. When all electronic gaps equal ε₀, N − 1 dark states with one excitation are degenerate. Nuclear displacements shift the gaps. The variable x = E − ε₀ is the energy E measured from ε₀, and P(x) is the product of (x − gap shift) over the molecules. The secular determinant is (E − E_c)P − g²P′, where P′ = dP/dx, so for small shifts the first-order levels of the dark multiplet are the roots of P′. Here three molecules have the gap shift sa, and the remaining one (N = 4) or two (N = 5) have the gap shift sb. The theorems compute P′ for x > 0.
-/

open Real

namespace FirstOrderSplittingOfDarkStates

/-- For four molecules, three with gap shift sa and one with gap shift sb, the derivative of P(x) = (x − sa)³(x − sb) at x > 0 equals (x − sa)²(4x − sa − 3sb). -/
theorem gap_polynomial_derivative_three_plus_one (x sa sb : ℝ) (hx : 0 < x) :
    deriv (fun x ↦ (x - sa) ^ 3 * (x - sb)) x = (x - sa) ^ 2 * (4 * x - sa - 3 * sb) := by
  have hder : HasDerivAt (fun x ↦ (x - sa) ^ 3 * (x - sb)) _ x :=
    (((hasDerivAt_id' _).sub_const sa).fun_pow 3).fun_mul ((hasDerivAt_id' _).sub_const sb)
  rw [hder.deriv]
  ring

/-- For five molecules, three with gap shift sa and two with gap shift sb, the derivative of P(x) = (x − sa)³(x − sb)² at x > 0 equals (x − sa)²(x − sb)(5x − 2sa − 3sb). -/
theorem gap_polynomial_derivative_three_plus_two (x sa sb : ℝ) (hx : 0 < x) :
    deriv (fun x ↦ (x - sa) ^ 3 * (x - sb) ^ 2) x = (x - sa) ^ 2 * (x - sb) * (5 * x - 2 * sa - 3 * sb) := by
  have hder : HasDerivAt (fun x ↦ (x - sa) ^ 3 * (x - sb) ^ 2) _ x :=
    (((hasDerivAt_id' _).sub_const sa).fun_pow 3).fun_mul (((hasDerivAt_id' _).sub_const sb).fun_pow 2)
  rw [hder.deriv]
  ring

end FirstOrderSplittingOfDarkStates
